import Mathlib

/-!
# Rate equations for adatoms and point islands in scaled form

Atoms land at constant flux F on an initially empty surface and diffuse with coefficient D (lattice units). Two adatoms that meet form a stable, immobile point island. Nothing desorbs, and adatoms and islands have the same constant capture number s. Let n and N be the numbers of adatoms and islands per site, θ the coverage in monolayers and R = sD/F. The scaled densities are x = √R·n and y = √R·N, and the scaled coverage is τ = √R·θ. The symbol fx is dx/dτ = 1 − 2x² − xy, while dy/dτ = x²; zdot is d(xy)/dτ. The deficit 1 − xy is compared with a function vs of t, the scaled coverage elapsed since a chosen starting point. There vs equals 1, and w is a positive lower bound of y from that point on.
-/

open Real

namespace RateEquationsForAdatomsAndPoint

/-- If the scaled adatom density x changes at the rate 1 − 2x² − xy and the scaled island density y at the rate x², then their product xy changes at the rate y(1 − 2x² − xy) + x³. -/
theorem scaled_density_product_rate (x y fx zdot : ℝ) (hx : 0 < x) (hy : 0 < y) (efx : fx = 1 - 2 * x ^ 2 - x * y)
    (ezdot : zdot = deriv (fun x ↦ x * y) x * fx + deriv (fun y ↦ x * y) y * x ^ 2) :
    zdot = y * (1 - 2 * x ^ 2 - x * y) + x ^ 3 := by
  subst ezdot efx
  have hder1 : HasDerivAt (fun x ↦ x * y) _ x :=
    (hasDerivAt_id' _).mul_const y
  have hder2 : HasDerivAt (fun y ↦ x * y) _ y :=
    (hasDerivAt_id' _).const_mul x
  rw [hder1.deriv, hder2.deriv]
  ring

/-- The comparison function vs = 2/w² + (1 − 2/w²)·exp(−wt) satisfies the linear differential equation dvs/dt = −w·vs + 2/w. -/
theorem comparison_function_satisfies_linear_equation (t w vs : ℝ) (ht : 0 < t) (hw : 0 < w)
    (evs : vs = 2 / w ^ 2 + (1 - 2 / w ^ 2) * exp ((-w) * t)) :
    deriv (fun t ↦ 2 / w ^ 2 + (1 - 2 / w ^ 2) * exp ((-w) * t)) t = (-w) * vs + 2 / w := by
  subst evs
  have hder : HasDerivAt (fun t ↦ 2 / w ^ 2 + (1 - 2 / w ^ 2) * exp ((-w) * t)) _ t :=
    (((hasDerivAt_id' _).const_mul (-w)).exp.const_mul (1 - 2 / w ^ 2)).const_add (2 / w ^ 2)
  rw [hder.deriv]
  field_simp
  ring

end RateEquationsForAdatomsAndPoint
